import Mathlib

/-!
# Fields at fixed voltage in a germanium-on-silicon avalanche diode with an acceptor plane

In a static, planar germanium-on-silicon diode, the potential φ at fixed voltage minimises Φ = ∫(½εφ′² − ρφ)dx (ε permittivity, ρ fixed charge density). Elastance means ∫dx/ε.

First, a charge-free slab with voltage drop Uu has two layers with thicknesses a2, a3, absolute permittivities e1, e2 and total elastance zs. Their trial fields f1, f2 depart from constant displacement by moving a voltage amp from the second layer to the first.

Next, Uu is the whole stack's drop. An acceptor plane with charge −Q per unit area divides it into charge-free slabs of elastances S1 (n⁺, multiplier side) and S2 (p⁺, absorber side). The plane's potential is ps, the p⁺ contact's zero. Phi is Φ with constant displacement in each slab, and ps0 = S2(Uu − Q·S1)/(S1 + S2).

Uu, amp, Q, ps, thicknesses, permittivities and elastances are assumed positive.
-/

open Real

namespace FieldsAtFixedVoltageInA

/-- The trial fields f1 = Uu/(zs·e1) + amp/a2 and f2 = Uu/(zs·e2) − amp/a3 give voltage drops across the two layers that add up to Uu. -/
theorem trial_fields_keep_voltage_drop (a2 a3 e1 e2 Uu amp zs f1 f2 : ℝ) (ha2 : 0 < a2) (ha3 : 0 < a3) (he1 : 0 < e1)
    (he2 : 0 < e2) (hUu : 0 < Uu) (hamp : 0 < amp) (ezs : zs = a2 / e1 + a3 / e2)
    (ef1 : f1 = Uu / (zs * e1) + amp / a2) (ef2 : f2 = Uu / (zs * e2) - amp / a3) :
    f1 * a2 + f2 * a3 = Uu := by
  subst ef2 ef1 ezs
  field_simp
  ring

/-- The field energy per unit area of the trial fields equals the constant-displacement value Uu²/(2·zs) plus the excess amp²·(e1/a2 + e2/a3)/2. -/
theorem trial_field_energy_eq_constant_displacement_energy_add_square (a2 a3 e1 e2 Uu amp zs f1 f2 : ℝ) (ha2 : 0 < a2) (ha3 : 0 < a3) (he1 : 0 < e1)
    (he2 : 0 < e2) (hUu : 0 < Uu) (hamp : 0 < amp) (ezs : zs = a2 / e1 + a3 / e2)
    (ef1 : f1 = Uu / (zs * e1) + amp / a2) (ef2 : f2 = Uu / (zs * e2) - amp / a3) :
    e1 * f1 ^ 2 * a2 / 2 + e2 * f2 ^ 2 * a3 / 2 = Uu ^ 2 / (2 * zs) + amp ^ 2 * (e1 / a2 + e2 / a3) / 2 := by
  subst ef2 ef1 ezs
  field_simp
  ring

/-- For a single acceptor plane, the functional Phi = (Uu − ps)²/(2·S1) + ps²/(2·S2) + Q·ps equals its value at ps0 plus (S1 + S2)(ps − ps0)²/(2·S1·S2). -/
theorem single_plane_functional_completed_square (Q Uu ps S1 S2 Phi ps0 : ℝ) (hQ : 0 < Q) (hUu : 0 < Uu) (hps : 0 < ps) (hS1 : 0 < S1)
    (hS2 : 0 < S2) (ePhi : Phi = (Uu - ps) ^ 2 / (2 * S1) + ps ^ 2 / (2 * S2) + Q * ps)
    (eps0 : ps0 = S2 * (Uu - Q * S1) / (S1 + S2)) :
    Phi = (Uu - ps0) ^ 2 / (2 * S1) + ps0 ^ 2 / (2 * S2) + Q * ps0 + (S1 + S2) * (ps - ps0) ^ 2 / (2 * S1 * S2) := by
  subst eps0 ePhi
  field_simp
  ring

/-- With the plane at potential ps0, the displacement on the multiplier side, the drop Uu − ps0 divided by the elastance S1, equals (Uu + Q·S2)/(S1 + S2). -/
theorem displacement_on_multiplier_side_of_plane (Q Uu S1 S2 ps0 : ℝ) (hQ : 0 < Q) (hUu : 0 < Uu) (hS1 : 0 < S1) (hS2 : 0 < S2)
    (eps0 : ps0 = S2 * (Uu - Q * S1) / (S1 + S2)) :
    (Uu - ps0) / S1 = (Uu + Q * S2) / (S1 + S2) := by
  subst eps0
  field_simp
  ring

/-- With the plane at potential ps0, the displacement on the absorber side, the drop ps0 divided by the elastance S2, equals (Uu − Q·S1)/(S1 + S2). -/
theorem displacement_on_absorber_side_of_plane (Q Uu S1 S2 ps0 : ℝ) (hQ : 0 < Q) (hUu : 0 < Uu) (hS1 : 0 < S1) (hS2 : 0 < S2)
    (eps0 : ps0 = S2 * (Uu - Q * S1) / (S1 + S2)) :
    ps0 / S2 = (Uu - Q * S1) / (S1 + S2) := by
  subst eps0
  field_simp

end FieldsAtFixedVoltageInA
